import Mathlib

/-!
# Temperature ripple in a lamp-heated wafer: face conditions, warm walls and gas cooling

A laterally unbounded wafer (thickness d, conductivity K) in steady state absorbs lamp power q₀(1 + a cos px) and radiates from grey faces. Here h = 4εσT₀³, with ε the summed emissivities and T₀ the unperturbed temperature. The heat balance is linearised in a. B = hd/K is the Biot number, eta = pd, and u² = p²Kd/h.

In the finite-thickness model, the faces have equal emissivities, surroundings are cold, and the whole ripple is absorbed at z = 0; z is depth divided by d, and T − T₀ = (aT₀/4) f(z) cos px.

In the thin-wafer model, walls and gas have temperature wT₀, and g is the gas heat-transfer coefficient (both faces) divided by h. Both dwarm and dinv denote δ/a, where δ is the temperature amplitude divided by T₀. In the heat loss, y = T/T₀; in dinv, y = 1/g.
-/

open Real

namespace TemperatureRippleInALampHeated

/-- The depth profile f(z) = B[eta cosh(eta(1 − z)) + (B/2) sinh(eta(1 − z))] / [(eta² + B²/4) sinh eta + B eta cosh eta] satisfies −f′(0) + (B/2) f(0) = B. This is the linearised heat balance at the face that absorbs the ripple. -/
theorem depth_profile_satisfies_near_face_condition (B eta : ℝ) (hB : 0 < B) (heta : 0 < eta) :
    (-deriv (fun z ↦ B * (eta * cosh (eta * (1 - z)) + B / 2 * sinh (eta * (1 - z))) / ((eta ^ 2 + B ^ 2 / 4) * sinh eta + B * eta * cosh eta)) 0) + B / 2 * (B * (eta * cosh (eta * (1 - 0)) + B / 2 * sinh (eta * (1 - 0))) / ((eta ^ 2 + B ^ 2 / 4) * sinh eta + B * eta * cosh eta)) = B := by
  have hder : HasDerivAt (fun z ↦ B * (eta * cosh (eta * (1 - z)) + B / 2 * sinh (eta * (1 - z))) / ((eta ^ 2 + B ^ 2 / 4) * sinh eta + B * eta * cosh eta)) _ 0 :=
    ((((((hasDerivAt_id' _).const_sub 1).const_mul eta).cosh.const_mul eta).fun_add ((((hasDerivAt_id' _).const_sub 1).const_mul eta).sinh.const_mul (B / 2))).const_mul B).div_const ((eta ^ 2 + B ^ 2 / 4) * sinh eta + B * eta * cosh eta)
  rw [hder.deriv]
  field_simp
  ring

/-- The same profile satisfies f′(1) = −(B/2) f(1), the linearised balance of conduction and radiation at the far face. -/
theorem depth_profile_satisfies_far_face_condition (B eta : ℝ) (hB : 0 < B) (heta : 0 < eta) :
    deriv (fun z ↦ B * (eta * cosh (eta * (1 - z)) + B / 2 * sinh (eta * (1 - z))) / ((eta ^ 2 + B ^ 2 / 4) * sinh eta + B * eta * cosh eta)) 1 = (-B) / 2 * (B * (eta * cosh (eta * (1 - 1)) + B / 2 * sinh (eta * (1 - 1))) / ((eta ^ 2 + B ^ 2 / 4) * sinh eta + B * eta * cosh eta)) := by
  have hder : HasDerivAt (fun z ↦ B * (eta * cosh (eta * (1 - z)) + B / 2 * sinh (eta * (1 - z))) / ((eta ^ 2 + B ^ 2 / 4) * sinh eta + B * eta * cosh eta)) _ 1 :=
    ((((((hasDerivAt_id' _).const_sub 1).const_mul eta).cosh.const_mul eta).fun_add ((((hasDerivAt_id' _).const_sub 1).const_mul eta).sinh.const_mul (B / 2))).const_mul B).div_const ((eta ^ 2 + B ^ 2 / 4) * sinh eta + B * eta * cosh eta)
  rw [hder.deriv]
  simp
  ring

/-- For the heat loss to walls and gas in units of hT₀, L(y) = (y⁴ − w⁴)/4 + g(y − w), the ratio L(1)/(L′(1) + u²) equals the ripple response δ/a = [1 − w⁴ + 4g(1 − w)] / [4(1 + g + u²)]. -/
theorem ripple_from_heat_loss_and_its_slope (u w g dwarm : ℝ) (hu : 0 < u) (hw : 0 < w) (hg : 0 < g)
    (hne : deriv (fun y ↦ (y ^ 4 - w ^ 4) / 4 + g * (y - w)) 1 + u ^ 2 ≠ 0)
    (edwarm : dwarm = (1 - w ^ 4 + 4 * g * (1 - w)) / (4 * (1 + g + u ^ 2))) :
    ((1 ^ 4 - w ^ 4) / 4 + g * (1 - w)) / (deriv (fun y ↦ (y ^ 4 - w ^ 4) / 4 + g * (y - w)) 1 + u ^ 2) = dwarm := by
  subst edwarm
  have hder : HasDerivAt (fun y ↦ (y ^ 4 - w ^ 4) / 4 + g * (y - w)) _ 1 :=
    ((((hasDerivAt_id' _).fun_pow 4).sub_const (w ^ 4)).div_const 4).fun_add (((hasDerivAt_id' _).sub_const w).const_mul g)
  rw [hder.deriv]
  field_simp
  ring

/-- The ripple response δ/a, divided by its value 1/[4(1 + u²)] for cold walls and no gas cooling, has the derivative (1 − w)[4 − (1 + w)(1 + w²)/(1 + u²)] with respect to g at g = 0. -/
theorem ripple_slope_at_zero_gas_cooling (u w : ℝ) (hu : 0 < u) (hw : 0 < w) (hne : 4 * (1 + 0 + u ^ 2) ≠ 0) :
    deriv (fun g ↦ 4 * (1 + u ^ 2) * ((1 - w ^ 4 + 4 * g * (1 - w)) / (4 * (1 + g + u ^ 2)))) 0 = (1 - w) * (4 - (1 + w) * (1 + w ^ 2) / (1 + u ^ 2)) := by
  have hder : HasDerivAt (fun g ↦ 4 * (1 + u ^ 2) * ((1 - w ^ 4 + 4 * g * (1 - w)) / (4 * (1 + g + u ^ 2)))) _ 0 :=
    (((((hasDerivAt_id' _).const_mul 4).mul_const (1 - w)).const_add (1 - w ^ 4)).fun_div ((((hasDerivAt_id' _).const_add 1).add_const (u ^ 2)).const_mul 4) (by positivity)).const_mul (4 * (1 + u ^ 2))
  rw [hder.deriv]
  field_simp
  ring

/-- With g = 1/y and y > 0, the ripple response δ/a equals [y(1 − w⁴) + 4(1 − w)] / [4(y(1 + u²) + 1)]. -/
theorem ripple_in_terms_of_inverse_gas_cooling (u y w dinv : ℝ) (hu : 0 < u) (hy : 0 < y) (hw : 0 < w)
    (edinv : dinv = (y * (1 - w ^ 4) + 4 * (1 - w)) / (4 * (y * (1 + u ^ 2) + 1))) :
    (1 - w ^ 4 + 4 * (1 / y) * (1 - w)) / (4 * (1 + 1 / y + u ^ 2)) = dinv := by
  subst edinv
  field_simp
  ring

/-- At y = 0, which corresponds to dominant gas cooling, the expression for δ/a in terms of y = 1/g takes the value 1 − w. -/
theorem ripple_at_zero_inverse_gas_cooling (u w : ℝ) (hu : 0 < u) (hw : 0 < w) (hne : 4 * (0 * (1 + u ^ 2) + 1) ≠ 0) :
    (0 * (1 - w ^ 4) + 4 * (1 - w)) / (4 * (0 * (1 + u ^ 2) + 1)) = 1 - w := by
  ring

end TemperatureRippleInALampHeated
